import Mathlib

/-!
# Ellipsometric porosimetry: the Lorentz–Lorenz function and reflection from a film

Ellipsometric porosimetry obtains a film's porosity from its refractive index with pores empty and filled. The film is transparent, homogeneous and isotropic on average, has parallel faces, lies on a substrate and reflects coherently.

Here x is a refractive index and Bx = (x² − 1)/(x² + 2) is its Lorentz–Lorenz function. The Fresnel amplitude reflection coefficients of the ambient–film interface are a1 (p polarisation) and a2 (s polarisation); those of the film–substrate interface are b1 (p) and b2 (s). XX is the factor multiplying the amplitude on one round trip through the film. The ellipsometric ratio rr is the coated substrate's p reflection coefficient divided by its s reflection coefficient.

Physically XX is a complex phase factor, rr is complex and Fresnel coefficients can be negative; the theorems take all variables real, with a1, b1, a2, b2 and XX positive.
-/

open Real

namespace EllipsometricPorosimetryTheLorentzLorenzFunction

/-- For a positive refractive index x, the Lorentz–Lorenz function equals 1 − 3/(x² + 2). -/
theorem lorentz_lorenz_eq_one_sub_fraction (x Bx : ℝ) (hx : 0 < x) (eBx : Bx = (x ^ 2 - 1) / (x ^ 2 + 2)) :
    Bx = 1 - 3 / (x ^ 2 + 2) := by
  subst eBx
  field_simp
  ring

/-- For a positive refractive index x with Lorentz–Lorenz value Bx ≠ 1, the squared index is (1 + 2·Bx)/(1 − Bx). -/
theorem index_squared_from_lorentz_lorenz (x Bx : ℝ) (hx : 0 < x) (hne : 1 - Bx ≠ 0) (eBx : Bx = (x ^ 2 - 1) / (x ^ 2 + 2)) :
    (1 + 2 * Bx) / (1 - Bx) = x ^ 2 := by
  subst eBx
  field_simp
  ring

/-- For positive real a1, b1 and XX, the direct reflection a1 plus the summed multiple-reflection term (1 − a1²)·b1·XX/(1 + a1·b1·XX) equals the Airy expression (a1 + b1·XX)/(1 + a1·b1·XX). -/
theorem direct_plus_multiple_reflections_eq_airy_form (a1 b1 XX : ℝ) (ha1 : 0 < a1) (hb1 : 0 < b1) (hXX : 0 < XX) :
    a1 + (1 - a1 ^ 2) * b1 * XX / (1 + a1 * b1 * XX) = (a1 + b1 * XX) / (1 + a1 * b1 * XX) := by
  field_simp
  ring

/-- If rr is the ratio of the Airy expressions for p and s polarisation, with positive real Fresnel coefficients and round-trip factor XX, then C₂·XX² + C₁·XX = −C₀. Here C₂ = b1·b2·(rr·a1 − a2), C₁ = rr·(b2 + a1·b1·a2) − (b1 + a1·a2·b2) and C₀ = rr·a2 − a1. -/
theorem round_trip_factor_satisfies_quadratic (a1 b1 a2 b2 XX rr : ℝ) (ha1 : 0 < a1) (hb1 : 0 < b1) (ha2 : 0 < a2) (hb2 : 0 < b2)
    (hXX : 0 < XX)
    (err : rr = (a1 + b1 * XX) / (1 + a1 * b1 * XX) / ((a2 + b2 * XX) / (1 + a2 * b2 * XX))) :
    b1 * b2 * (rr * a1 - a2) * XX ^ 2 + (rr * (b2 + a1 * b1 * a2) - (b1 + a1 * a2 * b2)) * XX = -(rr * a2 - a1) := by
  subst err
  field_simp
  ring

end EllipsometricPorosimetryTheLorentzLorenzFunction
